import Mathlib

/-!
# Depletion potential and channel identities of the Shockley MESFET model

A MESFET has a uniformly doped n-type layer between an ideal Schottky gate and an insulating substrate. The premises are the depletion approximation, constant mobility, steady current and the gradual-channel approximation, which drops ∂²ψ/∂x² from Poisson's equation (ψ: potential; x: position from source to drain).

Ls is the gate length, Ws the width, aa the layer thickness, Ns the donor density, qs the elementary charge, ms the mobility, es the permittivity; kk = qs·Ns/es. y is depth below the gate, hh the depletion depth, et = hh/aa the depleted fraction, v the neutral channel's potential relative to the source. Us is built-in voltage minus gate voltage, Vq = qs·Ns·aa²/(2·es) the pinch-off voltage, Gs = qs·ms·Ns·aa·Ws/Ls the undepleted conductance, jj the drain current divided by Gs·Vq.

Poisson's equation gives v = kk·hh²/2−Us = Vq·et²−Us; Ohm's law gives the slope d(et)/dx = jj/(2·Ls·et·(1−et)).
-/

open Real

namespace DepletionPotentialAndChannelIdentitiesOf

/-- The parabolic potential v − kk·(hh − y)²/2 of the depletion layer has the derivative kk·(hh − y) with respect to the depth y. -/
theorem depletion_potential_depth_derivative (y hh kk v : ℝ) (hy : 0 < y) (hhh : 0 < hh) (hkk : 0 < kk) (hv : 0 < v) :
    deriv (fun y ↦ v - kk * (hh - y) ^ 2 / 2) y = kk * (hh - y) := by
  have hder : HasDerivAt (fun y ↦ v - kk * (hh - y) ^ 2 / 2) _ y :=
    (((((hasDerivAt_id' _).const_sub hh).fun_pow 2).const_mul kk).div_const 2).const_sub v
  rw [hder.deriv]
  ring

/-- The undepleted conductance divided by four times the pinch-off voltage, which is the coefficient of the square law near threshold, equals ms·es·Ws/(2·aa·Ls). -/
theorem square_law_coefficient_from_device_parameters (Ls aa qs Ns ms es Ws : ℝ) (hLs : 0 < Ls) (haa : 0 < aa) (hqs : 0 < qs) (hNs : 0 < Ns)
    (hms : 0 < ms) (hes : 0 < es) (hWs : 0 < Ws) :
    qs * ms * Ns * aa * Ws / Ls / (4 * qs * Ns * aa ^ 2 / (2 * es)) = ms * es * Ws / (2 * aa * Ls) := by
  field_simp
  ring

/-- For et ≠ 1, the ohmic current Gs·Ls·(1 − et)·dv/dx equals jj·Gs·Vq when dv/dx is taken as the derivative of v = Vq·et² − Us with respect to et times the slope jj/(2·Ls·et·(1 − et)). -/
theorem depleted_fraction_slope_gives_constant_ohmic_current (Us Vq Gs Ls jj et : ℝ) (hUs : 0 < Us) (hVq : 0 < Vq) (hGs : 0 < Gs) (hLs : 0 < Ls)
    (hjj : 0 < jj) (het : 0 < et) (hne : 2 * Ls * et * (1 - et) ≠ 0) :
    Gs * Ls * (1 - et) * deriv (fun et ↦ Vq * et ^ 2 - Us) et * jj / (2 * Ls * et * (1 - et)) = jj * Gs * Vq := by
  have hder : HasDerivAt (fun et ↦ Vq * et ^ 2 - Us) _ et :=
    (((hasDerivAt_id' _).fun_pow 2).const_mul Vq).sub_const Us
  rw [hder.deriv]
  grind

/-- For et ≠ 1, the slope jj/(2·Ls·et·(1 − et)) times its derivative with respect to et, the chain-rule form of d²(et)/dx², equals (jj/(2·Ls))²·(2·et − 1)/(et³·(1 − et)³). -/
theorem depleted_fraction_second_derivative_along_channel (Ls jj et : ℝ) (hLs : 0 < Ls) (hjj : 0 < jj) (het : 0 < et)
    (hne : 2 * Ls * et * (1 - et) ≠ 0) (hne1 : et ^ 3 * (1 - et) ^ 3 ≠ 0) :
    jj / (2 * Ls * et * (1 - et)) * deriv (fun et ↦ jj / (2 * Ls * et * (1 - et))) et = (jj / (2 * Ls)) ^ 2 * (2 * et - 1) / (et ^ 3 * (1 - et) ^ 3) := by
  have hder : HasDerivAt (fun et ↦ jj / (2 * Ls * et * (1 - et))) _ et :=
    (hasDerivAt_const _ jj).fun_div (((hasDerivAt_id' _).const_mul (2 * Ls)).fun_mul ((hasDerivAt_id' _).const_sub 1)) hne
  rw [hder.deriv]
  field_simp
  ring

/-- With the channel potential v = kk·hh²/2 − Us, the depletion-layer potential v − kk·(hh − y)²/2 equals its value −Us at the gate plus kk·(hh·y − y²/2). -/
theorem depletion_potential_in_terms_of_gate_boundary_value (y hh kk Us : ℝ) (hy : 0 < y) (hhh : 0 < hh) (hkk : 0 < kk) (hUs : 0 < Us) :
    kk * hh ^ 2 / 2 - Us - kk * (hh - y) ^ 2 / 2 = (-Us) + kk * (hh * y - y ^ 2 / 2) := by
  ring

/-- For et ≠ 1, the chain-rule form of hh·d²(hh)/dx² equals (aa·jj/(2·Ls))²·(2·et − 1)/(et²·(1 − et)³). This is the dropped term ∂²ψ/∂x², in units of kk, on the depleted side of the depletion edge. -/
theorem dropped_poisson_term_at_depletion_edge (Ls aa jj et : ℝ) (hLs : 0 < Ls) (haa : 0 < aa) (hjj : 0 < jj) (het : 0 < et)
    (hne : 2 * Ls * et * (1 - et) ≠ 0) (hne1 : et ^ 2 * (1 - et) ^ 3 ≠ 0) :
    aa ^ 2 * et * (jj / (2 * Ls * et * (1 - et))) * deriv (fun et ↦ jj / (2 * Ls * et * (1 - et))) et = (aa * jj / (2 * Ls)) ^ 2 * (2 * et - 1) / (et ^ 2 * (1 - et) ^ 3) := by
  have hder : HasDerivAt (fun et ↦ jj / (2 * Ls * et * (1 - et))) _ et :=
    (hasDerivAt_const _ jj).fun_div (((hasDerivAt_id' _).const_mul (2 * Ls)).fun_mul ((hasDerivAt_id' _).const_sub 1)) hne
  rw [hder.deriv]
  field_simp
  ring

/-- For et ≠ 1, the chain-rule form of d²(hh²/2)/dx² equals (aa·jj/(2·Ls))²·et/(et²·(1 − et)³). This is the dropped term ∂²ψ/∂x², in units of kk, in the neutral part of the channel. -/
theorem dropped_poisson_term_in_neutral_channel (Ls aa jj et : ℝ) (hLs : 0 < Ls) (haa : 0 < aa) (hjj : 0 < jj) (het : 0 < et)
    (hne : 2 * Ls * et * (1 - et) ≠ 0) (hne1 : et ^ 2 * (1 - et) ^ 3 ≠ 0) :
    jj / (2 * Ls * et * (1 - et)) * deriv (fun et ↦ aa ^ 2 * et * jj / (2 * Ls * et * (1 - et))) et = (aa * jj / (2 * Ls)) ^ 2 * et / (et ^ 2 * (1 - et) ^ 3) := by
  have hder : HasDerivAt (fun et ↦ aa ^ 2 * et * jj / (2 * Ls * et * (1 - et))) _ et :=
    (((hasDerivAt_id' _).const_mul (aa ^ 2)).mul_const jj).fun_div (((hasDerivAt_id' _).const_mul (2 * Ls)).fun_mul ((hasDerivAt_id' _).const_sub 1)) hne
  rw [hder.deriv]
  field_simp
  ring

end DepletionPotentialAndChannelIdentitiesOf
